import Mathlib

/-!
# Efficiency and residual heat in laser ablation by a Gaussian beam

A single laser pulse with a Gaussian fluence profile strikes a flat surface at normal incidence. A constant fraction of the incident fluence is absorbed, and the absorbed energy per volume falls exponentially with depth, with decay length δ. All material whose absorbed energy density exceeds a threshold u_th is removed, and no energy moves sideways. Ablation therefore requires a local fluence above a threshold F_th.

The variable L is ln(F₀/F_th), where F₀ is the peak fluence; L > 0 means that a crater forms. The ablation efficiency is the crater volume per incident pulse energy; in units of δ/F_th it is L²e^(−L)/2. The residual heat is the absorbed energy that stays outside the crater radius and beneath the crater floor; per removed volume, in units of u_th, it is 2(1 + L)/L².
-/

open Real

namespace EfficiencyAndResidualHeatInLaser

/-- For a peak fluence above threshold, the derivative of the ablation efficiency L²e^(−L)/2 with respect to L is L(2 − L)e^(−L)/2. -/
theorem deriv_ablation_efficiency (L : ℝ) (hL : 0 < L) :
    deriv (fun L ↦ L ^ 2 * exp (-L) / 2) L = L * (2 - L) * exp (-L) / 2 := by
  have hder : HasDerivAt (fun L ↦ L ^ 2 * exp (-L) / 2) _ L :=
    (((hasDerivAt_id' _).fun_pow 2).fun_mul (hasDerivAt_id' _).fun_neg.exp).div_const 2
  rw [hder.deriv]
  ring

/-- For a peak fluence above threshold, the derivative of the residual heat per removed volume, 2(1 + L)/L², with respect to L is −2(L + 2)/L³. -/
theorem deriv_residual_heat_per_removed_volume (L : ℝ) (hL : 0 < L) :
    deriv (fun L ↦ 2 * (1 + L) / L ^ 2) L = (-2) * (L + 2) / L ^ 3 := by
  have hder : HasDerivAt (fun L ↦ 2 * (1 + L) / L ^ 2) _ L :=
    (((hasDerivAt_id' _).const_add 1).const_mul 2).fun_div ((hasDerivAt_id' _).fun_pow 2) (by positivity)
  rw [hder.deriv]
  field_simp
  ring

end EfficiencyAndResidualHeatInLaser
